import Mathlib

/-!
# Barrier lowering in a short gate-all-around memory cell

An undoped cylindrical channel shell (outer radius Rs, thickness tt) is surrounded by dielectrics and a word line of length L. Mobile charge and core flux are neglected, and the dielectric field is radial. The potential ψ(z), uniform across the shell, obeys λ²ψ″ = ψ − ψ_L, with long-cell potential ψ_L and screening length λ. Put hs = L/(2λ). The fixed source and drain potentials exceed ψ_L by As and Bs, so ψ − ψ_L = (As·sinh(2hs−x) + Bs·sinh(x))/sinh(2hs), where x = z/λ. At threshold, the potential minimum lies aa below the source potential and bb below the drain potential. The threshold voltage lies below the long cell's by Δ = (aa + bb + 2√(aa·bb)·cosh(hs))/(2sinh²(hs)). Also, λ² is proportional to the integral of (Rs−tt/2)/(Rs+x) divided by the permittivity across the dielectrics; in this radius ratio, x is instead the distance from the channel's outer surface.
-/

open Real

namespace BarrierLoweringInAShortGate

/-- The ratio of the shell's mean radius Rs − tt/2 to the radius Rs + x at distance x into the dielectrics equals 1 − (x + tt/2)/(Rs + x). -/
theorem radius_ratio_eq_one_sub_fraction (x Rs tt : ℝ) (hx : 0 < x) (hRs : 0 < Rs) (htt : 0 < tt) :
    (Rs - tt / 2) / (Rs + x) = 1 - (x + tt / 2) / (Rs + x) := by
  field_simp
  ring

/-- At the source end, x = 0, the derivative of the potential profile with respect to x = z/λ is (Bs − As·cosh(2hs))/sinh(2hs). -/
theorem potential_slope_at_source_end (hs As Bs : ℝ) (hhs : 0 < hs) (hAs : 0 < As) (hBs : 0 < Bs) :
    deriv (fun x ↦ (As * sinh (2 * hs - x) + Bs * sinh x) / sinh (2 * hs)) 0 = (Bs - As * cosh (2 * hs)) / sinh (2 * hs) := by
  have hder : HasDerivAt (fun x ↦ (As * sinh (2 * hs - x) + Bs * sinh x) / sinh (2 * hs)) _ 0 :=
    ((((hasDerivAt_id' _).const_sub (2 * hs)).sinh.const_mul As).fun_add ((hasDerivAt_id' _).sinh.const_mul Bs)).div_const (sinh (2 * hs))
  rw [hder.deriv]
  simp
  ring

/-- At the drain end, x = 2hs, the derivative of the potential profile with respect to x = z/λ is (Bs·cosh(2hs) − As)/sinh(2hs). -/
theorem potential_slope_at_drain_end (hs As Bs : ℝ) (hhs : 0 < hs) (hAs : 0 < As) (hBs : 0 < Bs) :
    deriv (fun x ↦ (As * sinh (2 * hs - x) + Bs * sinh x) / sinh (2 * hs)) (2 * hs) = (Bs * cosh (2 * hs) - As) / sinh (2 * hs) := by
  have hder : HasDerivAt (fun x ↦ (As * sinh (2 * hs - x) + Bs * sinh x) / sinh (2 * hs)) _ (2 * hs) :=
    ((((hasDerivAt_id' _).const_sub (2 * hs)).sinh.const_mul As).fun_add ((hasDerivAt_id' _).sinh.const_mul Bs)).div_const (sinh (2 * hs))
  rw [hder.deriv]
  simp
  ring

/-- At fixed aa and bb, the closed form of the threshold lowering Δ satisfies −∂(ln Δ)/∂hs = 2coth(hs) − 2√(aa·bb)·sinh(hs)/(aa + bb + 2√(aa·bb)·cosh(hs)). -/
theorem log_slope_of_threshold_lowering (hs aa bb : ℝ) (hhs : 0 < hs) (haa : 0 < aa) (hbb : 0 < bb) :
    -deriv (fun hs ↦ log ((aa + bb + 2 * √(aa * bb) * cosh hs) / (2 * (sinh hs) ^ 2))) hs = 2 * cosh hs / sinh hs - 2 * √(aa * bb) * sinh hs / (aa + bb + 2 * √(aa * bb) * cosh hs) := by
  have hder : HasDerivAt (fun hs ↦ log ((aa + bb + 2 * √(aa * bb) * cosh hs) / (2 * (sinh hs) ^ 2))) _ hs :=
    ((((hasDerivAt_id' _).cosh.const_mul (2 * √(aa * bb))).const_add (aa + bb)).fun_div (((hasDerivAt_id' _).sinh.fun_pow 2).const_mul 2) (by positivity)).log (by positivity)
  rw [hder.deriv]
  field_simp
  ring

end BarrierLoweringInAShortGate
